import Mathlib

/-!
# Fringe positions and differential gain of a moiré overlay target with exchanged pitches

Two cells each stack two thin, symmetric line gratings. Cell A has pitch p on top and p + q below; cell B has them exchanged (p, q > 0). x is the coordinate across the lines. The top and bottom gratings have symmetry axes at xa and xb; the overlay is xa − xb. At normal incidence, light diffracted into order m by the top grating and l by the bottom one has transverse spatial frequency m/(top pitch) + l/(bottom pitch). The objective is assumed to pass only waves with l = −m, giving fringes of frequency F = 1/p − 1/(p + q) and period Λ = p(p + q)/q, centred at X_A = (xa(p + q) − xb·p)/q and X_B = (xb(p + q) − xa·p)/q. The differential gain is G = (2p + q)/q. ua and ub are placement errors of the top gratings in cells A and B.
-/

open Real

namespace FringePositionsAndDifferentialGainOf

/-- With the bottom layer fixed, the derivative of the fringe separation X_A − X_B with respect to the top position xa is G = (2p + q)/q, the sum of the pitches divided by their difference. -/
theorem fringe_separation_derivative_eq_differential_gain (p q xa xb : ℝ) (hp : 0 < p) (hq : 0 < q) :
    deriv (fun xa ↦ (xa * (p + q) - xb * p) / q - (xb * (p + q) - xa * p) / q) xa = (2 * p + q) / q := by
  have hder : HasDerivAt (fun xa ↦ (xa * (p + q) - xb * p) / q - (xb * (p + q) - xa * p) / q) _ xa :=
    ((((hasDerivAt_id' _).mul_const (p + q)).sub_const (xb * p)).div_const q).fun_sub ((((hasDerivAt_id' _).mul_const p).const_sub (xb * (p + q))).div_const q)
  rw [hder.deriv]
  ring

/-- The differential gain G divided by the moiré period Λ equals the sum of the two grating frequencies, 1/p + 1/(p + q). -/
theorem gain_over_moire_period_eq_sum_of_grating_frequencies (p q : ℝ) (hp : 0 < p) (hq : 0 < q) :
    (2 * p + q) / q / (p * (p + q) / q) = 1 / p + 1 / (p + q) := by
  field_simp
  ring

/-- If the top gratings of cells A and B lie at xa + ua and xa + ub, the fringe separation divided by G exceeds the overlay xa − xb by the signed amount ((p + q)ua + p·ub)/(2p + q). This is the mean of the two placement errors, each weighted by the bottom pitch of its cell. -/
theorem overlay_error_eq_weighted_mean_of_placement_errors (p q xa xb ua ub : ℝ) (hp : 0 < p) (hq : 0 < q) :
    (((xa + ua) * (p + q) - xb * p) / q - (xb * (p + q) - (xa + ub) * p) / q) / ((2 * p + q) / q) - (xa - xb) = ((p + q) * ua + p * ub) / (2 * p + q) := by
  field_simp
  ring

end FringePositionsAndDifferentialGainOf
